import Mathlib

/-!
# Potential at the edge of a Read cylinder

A straight misfit dislocation in n-type SiGe on Si has captured electrons and carries a negative line charge on its axis. Around it lies the Read cylinder, a region of radius a in which all donors are ionised and there are no free carriers. The donor charge in the cylinder balances the line charge, and the crystal outside is neutral and at zero potential. The permittivity ε is uniform.

At distance r from the axis, with 0 < r ≤ a, the electrostatic potential is φ(r) = −(k/4)·(2a² ln(a/r) − a² + r²). Here k = eN_D/ε, where e > 0 is the elementary charge and N_D the number of donors per volume.
-/

open Real

namespace PotentialAtTheEdgeOfA

/-- The potential φ is zero at the edge of the Read cylinder, r = a. -/
theorem potential_at_cylinder_edge_eq_zero (a k : ℝ) (ha : 0 < a) (hk : 0 < k) :
    (-k) / 4 * (2 * a ^ 2 * log (a / a) - a ^ 2 + a ^ 2) = 0 := by
  norm_num

/-- The derivative of the potential φ with respect to r is zero at the edge of the Read cylinder, r = a. -/
theorem deriv_potential_at_cylinder_edge_eq_zero (a k : ℝ) (ha : 0 < a) (hk : 0 < k) :
    deriv (fun r ↦ (-k) / 4 * (2 * a ^ 2 * log (a / r) - a ^ 2 + r ^ 2)) a = 0 := by
  have hder : HasDerivAt (fun r ↦ (-k) / 4 * (2 * a ^ 2 * log (a / r) - a ^ 2 + r ^ 2)) _ a :=
    ((((((hasDerivAt_const _ a).fun_div (hasDerivAt_id' _) (by positivity)).log (by positivity)).const_mul (2 * a ^ 2)).sub_const (a ^ 2)).fun_add ((hasDerivAt_id' _).fun_pow 2)).const_mul ((-k) / 4)
  rw [hder.deriv]
  field_simp
  ring

end PotentialAtTheEdgeOfA
